import Mathlib

/-!
# Size and hole contributions to the strain of a boron-doped germanium layer

A boron-doped germanium layer is coherent with a rigid, undoped Ge(001) substrate; its surface is stress-free. The crystal is cubic and linearly elastic, strains are small (expansion positive), and volume changes shift bands rigidly.

C1, C2 are the elastic constants C₁₁, C₁₂; Bs is the bulk modulus; u is an isotropic linear strain. NN and pp are the boron and hole concentrations (one hole per active boron atom). acs = dE_c/dlnV and avs = dE_v/dlnV are the deformation potentials of the conduction and valence edges (electron energies). bs is the free crystal's linear size strain per unit boron concentration; ba and bi replace it for active and inactive boron.

Taken as given are the free crystal's linear strain, bs·NN − acs·n/(3·Bs) + avs·pp/(3·Bs), with electron concentration n = 0, and the layer's strain along the normal, eperp = (3·Bs·bs·NN + avs·pp)/C1.
-/

open Real

namespace SizeAndHoleContributionsToThe

/-- For a strain u along each axis and no shear, the elastic energy density of the cubic crystal equals Bs·(3u)²/2, where 3u is the volume strain and Bs = (C1 + 2·C2)/3. -/
theorem isotropic_elastic_energy_eq_bulk_modulus_form (C1 C2 u Bs : ℝ) (hC1 : 0 < C1) (hC2 : 0 < C2) (eBs : Bs = (C1 + 2 * C2) / 3) :
    C1 / 2 * (u ^ 2 + u ^ 2 + u ^ 2) + C2 * (u * u + u * u + u * u) = Bs * (3 * u) ^ 2 / 2 := by
  subst eBs
  ring

/-- If the size strain bs·NN is replaced by ba·pp + bi·(NN − pp), the layer's normal strain at fixed NN is a straight line in pp, with intercept 3·Bs·bi·NN/C1 and slope (avs + 3·Bs·(ba − bi))/C1. -/
theorem layer_strain_affine_in_holes_for_unequal_size_effects (C1 C2 pp NN avs ba bi Bs : ℝ) (hC1 : 0 < C1) (hC2 : 0 < C2) (hpp : 0 < pp)
    (hNN : 0 < NN) (eBs : Bs = (C1 + 2 * C2) / 3) :
    (3 * Bs * (ba * pp + bi * (NN - pp)) + avs * pp) / C1 = 3 * Bs * bi * NN / C1 + (avs + 3 * Bs * (ba - bi)) * pp / C1 := by
  subst eBs
  ring

end SizeAndHoleContributionsToThe
